import Mathlib

/-!
# Cost per good bit in a vertical HfO₂ crosspoint memory stack

A vertical HfO₂ crosspoint memory stack has L layers, each holding B bits. Processing it costs C0 + C1·L, where C0 is the shared cost paid once and C1 is the cost per layer. Fatal defects are independent and Poisson distributed with mean a per layer, so a layer is good with probability w = exp(−a). If a stack is scrapped whenever any layer is bad, its yield is exp(−a·L), and the cost per good bit (cost divided by expected good bits) is (C0 + C1·L)·exp(a·L)/(B·L). Here L is treated as a positive real variable, and C0, C1, a and B are positive. Under an alternative rule, the good layers of a partly defective stack are sold. A two-layer stack has two good layers with probability w² and exactly one with probability 2w(1 − w).
-/

open Real

namespace CostPerGoodBitInA

/-- When stacks with any bad layer are scrapped, the derivative of the logarithm of the cost per good bit with respect to the number of layers L equals a − C0/(L·(C0 + C1·L)). -/
theorem log_cost_per_good_bit_derivative (C0 C1 a L B : ℝ) (hC0 : 0 < C0) (hC1 : 0 < C1) (ha : 0 < a) (hL : 0 < L) (hB : 0 < B) :
    deriv (fun L ↦ log ((C0 + C1 * L) * exp (a * L) / (B * L))) L = a - C0 / (L * (C0 + C1 * L)) := by
  have hder : HasDerivAt (fun L ↦ log ((C0 + C1 * L) * exp (a * L) / (B * L))) _ L :=
    (((((hasDerivAt_id' _).const_mul C1).const_add C0).fun_mul ((hasDerivAt_id' _).const_mul a).exp).fun_div ((hasDerivAt_id' _).const_mul B) (by positivity)).log (by positivity)
  rw [hder.deriv]
  field_simp
  ring

/-- For a two-layer stack whose good layers can be sold individually, the contributions to the expected number of good layers, 2w² from both being good and 2w(1 − w) from exactly one being good, add up to 2w. -/
theorem expected_good_layers_in_two_layer_stack (w : ℝ) (hw : 0 < w) :
    2 * w ^ 2 + 2 * w * (1 - w) = 2 * w := by
  ring

end CostPerGoodBitInA
